import Mathlib

/-!
# Common and differential modes in the precharge of a DRAM bitline pair

Two DRAM bitlines, each a single node with capacitance Cs to ground, are precharged to half the supply voltage V0. An equaliser of constant conductance gE joins them, and a constant conductance gP connects each to an ideal source at V0/2. Leakage, noise and charge injection are neglected. With time t and line voltages x₁, x₂ measured from V0/2, the node equations are

Cs·dx₁/dt = −gP·x₁ − gE·(x₁−x₂),
Cs·dx₂/dt = −gP·x₂ + gE·(x₁−x₂).

The symbols y1, y2 are values of x₁, x₂: initial values where exponentials appear, instantaneous values otherwise. m0 and D0 are the initial common mode (x₁+x₂)/2 and the initial difference x₁−x₂. The common-mode time constant is Cs/gP, the differential one Cs/(2·gE+gP). Cooling multiplies gE by sa and gP by sb.
-/

open Real

namespace CommonAndDifferentialModesInThe

/-- The currents flowing into the two lines add up to −gP·(y1 + y2); the equaliser current cancels. -/
theorem equaliser_current_cancels_in_sum (gE gP y1 y2 : ℝ) (hgE : 0 < gE) (hgP : 0 < gP) :
    (-gP) * y1 - gE * (y1 - y2) + ((-gP) * y2 + gE * (y1 - y2)) = (-gP) * (y1 + y2) := by
  ring

/-- The energy stored with one line at V0 and the other at ground exceeds that with both lines at V0/2 by Cs·V0²/4. -/
theorem stored_energy_drop_in_precharge (Cs V0 : ℝ) (hCs : 0 < Cs) (hV0 : 0 < V0) :
    Cs * V0 ^ 2 / 2 - 2 * Cs * (V0 / 2) ^ 2 / 2 = Cs * V0 ^ 2 / 4 := by
  ring

/-- If both lines are assumed to decay at the common-mode rate gP/Cs, the node equation of line 1, with all terms moved to the left, leaves the remainder gE·(y1 − y2)·exp(−gP·t/Cs) for t > 0. This is the equaliser current. -/
theorem common_rate_ansatz_residual_line_one (Cs gE gP t y1 y2 : ℝ) (hCs : 0 < Cs) (hgE : 0 < gE) (hgP : 0 < gP) (ht : 0 < t) :
    Cs * deriv (fun t ↦ y1 * exp ((-gP) * t / Cs)) t + gP * y1 * exp ((-gP) * t / Cs) + gE * (y1 * exp ((-gP) * t / Cs) - y2 * exp ((-gP) * t / Cs)) = gE * (y1 - y2) * exp ((-gP) * t / Cs) := by
  have hder : HasDerivAt (fun t ↦ y1 * exp ((-gP) * t / Cs)) _ t :=
    (((hasDerivAt_id' _).const_mul (-gP)).div_const Cs).exp.const_mul y1
  rw [hder.deriv]
  field_simp
  ring

/-- If both lines are assumed to decay at the common-mode rate gP/Cs, the node equation of line 2, with all terms moved to the left, leaves the opposite remainder −gE·(y1 − y2)·exp(−gP·t/Cs) for t > 0. -/
theorem common_rate_ansatz_residual_line_two (Cs gE gP t y1 y2 : ℝ) (hCs : 0 < Cs) (hgE : 0 < gE) (hgP : 0 < gP) (ht : 0 < t) :
    Cs * deriv (fun t ↦ y2 * exp ((-gP) * t / Cs)) t + gP * y2 * exp ((-gP) * t / Cs) - gE * (y1 * exp ((-gP) * t / Cs) - y2 * exp ((-gP) * t / Cs)) = (-gE) * (y1 - y2) * exp ((-gP) * t / Cs) := by
  have hder : HasDerivAt (fun t ↦ y2 * exp ((-gP) * t / Cs)) _ t :=
    (((hasDerivAt_id' _).const_mul (-gP)).div_const Cs).exp.const_mul y2
  rw [hder.deriv]
  field_simp
  ring

/-- The current into line 1 minus the current into line 2 equals −(2·gE + gP)·(y1 − y2). -/
theorem equaliser_current_doubles_in_difference (gE gP y1 y2 : ℝ) (hgE : 0 < gE) (hgP : 0 < gP) :
    (-gP) * y1 - gE * (y1 - y2) - ((-gP) * y2 + gE * (y1 - y2)) = (-(2 * gE + gP)) * (y1 - y2) := by
  ring

/-- For t > 0, the voltage x₁ = m0·exp(−gP·t/Cs) + (D0/2)·exp(−(2·gE + gP)·t/Cs) satisfies the node equation of line 1, with the voltage across the equaliser taken as D0·exp(−(2·gE + gP)·t/Cs). -/
theorem two_mode_solution_satisfies_line_one_equation (Cs gE gP t m0 D0 : ℝ) (hCs : 0 < Cs) (hgE : 0 < gE) (hgP : 0 < gP) (ht : 0 < t) :
    Cs * deriv (fun t ↦ m0 * exp ((-gP) * t / Cs) + D0 / 2 * exp ((-(2 * gE + gP)) * t / Cs)) t = (-gP) * (m0 * exp ((-gP) * t / Cs) + D0 / 2 * exp ((-(2 * gE + gP)) * t / Cs)) - gE * D0 * exp ((-(2 * gE + gP)) * t / Cs) := by
  have hder : HasDerivAt (fun t ↦ m0 * exp ((-gP) * t / Cs) + D0 / 2 * exp ((-(2 * gE + gP)) * t / Cs)) _ t :=
    ((((hasDerivAt_id' _).const_mul (-gP)).div_const Cs).exp.const_mul m0).fun_add ((((hasDerivAt_id' _).const_mul (-(2 * gE + gP))).div_const Cs).exp.const_mul (D0 / 2))
  rw [hder.deriv]
  field_simp
  ring

/-- For t > 0, the voltage x₂ = m0·exp(−gP·t/Cs) − (D0/2)·exp(−(2·gE + gP)·t/Cs) satisfies the node equation of line 2, with the voltage across the equaliser taken as D0·exp(−(2·gE + gP)·t/Cs). -/
theorem two_mode_solution_satisfies_line_two_equation (Cs gE gP t m0 D0 : ℝ) (hCs : 0 < Cs) (hgE : 0 < gE) (hgP : 0 < gP) (ht : 0 < t) :
    Cs * deriv (fun t ↦ m0 * exp ((-gP) * t / Cs) - D0 / 2 * exp ((-(2 * gE + gP)) * t / Cs)) t = (-gP) * (m0 * exp ((-gP) * t / Cs) - D0 / 2 * exp ((-(2 * gE + gP)) * t / Cs)) + gE * D0 * exp ((-(2 * gE + gP)) * t / Cs) := by
  have hder : HasDerivAt (fun t ↦ m0 * exp ((-gP) * t / Cs) - D0 / 2 * exp ((-(2 * gE + gP)) * t / Cs)) _ t :=
    ((((hasDerivAt_id' _).const_mul (-gP)).div_const Cs).exp.const_mul m0).fun_sub ((((hasDerivAt_id' _).const_mul (-(2 * gE + gP))).div_const Cs).exp.const_mul (D0 / 2))
  rw [hder.deriv]
  field_simp
  ring

/-- The common-mode time constant divided by the differential time constant equals 1 + 2·gE/gP. -/
theorem ratio_of_mode_time_constants (Cs gE gP : ℝ) (hCs : 0 < Cs) (hgE : 0 < gE) (hgP : 0 < gP) :
    Cs / gP / (Cs / (2 * gE + gP)) = 1 + 2 * gE / gP := by
  field_simp
  ring

/-- The common-mode time constant exceeds the differential time constant by 2·gE·Cs/(gP·(2·gE + gP)). -/
theorem difference_of_mode_time_constants (Cs gE gP : ℝ) (hCs : 0 < Cs) (hgE : 0 < gE) (hgP : 0 < gP) :
    Cs / gP - Cs / (2 * gE + gP) = 2 * gE * Cs / (gP * (2 * gE + gP)) := by
  field_simp
  ring

/-- With gE multiplied by sa and gP by sb, the ratio of the common-mode to the differential time constant exceeds 1 by (sa/sb)·2·gE/gP. -/
theorem time_constant_ratio_with_scaled_conductances (Cs gE gP sa sb : ℝ) (hCs : 0 < Cs) (hgE : 0 < gE) (hgP : 0 < gP) (hsa : 0 < sa)
    (hsb : 0 < sb) :
    Cs / (sb * gP) / (Cs / (2 * sa * gE + sb * gP)) - 1 = sa / sb * 2 * gE / gP := by
  field_simp
  ring

end CommonAndDifferentialModesInThe
